import Mathlib

/-!
# Outermost zone and local period of a zone plate

A flat circular zone plate has alternating open and nickel-covered concentric zones. Its diameter is dd, and ww is the width of the outermost zone, so this zone lies between the radii dd/2 − ww and dd/2. The total number of zones, open and covered together, is nt. The zone boundaries follow the rule r = (dd/2)·√(nn/nt), where nn is the number of the boundary counted from the centre, treated as a continuous variable. The local period of the plate is the radial width of one open plus one covered zone, taken as twice the derivative of r with respect to nn.
-/

open Real

namespace OutermostZoneAndLocalPeriodOf

/-- The squared outer radius of the outermost zone minus its squared inner radius equals the zone width times the difference between plate diameter and zone width. -/
theorem outermost_zone_difference_of_squared_radii (dd ww : ℝ) (hdd : 0 < dd) (hww : 0 < ww) :
    (dd / 2) ^ 2 - (dd / 2 - ww) ^ 2 = ww * (dd - ww) := by
  ring

/-- The local period of the zone plate, 2 dr/dnn, equals dd²/(4·nt·r), where r is the boundary radius at nn. -/
theorem local_period_eq_diameter_sq_div_radius (dd nn nt : ℝ) (hdd : 0 < dd) (hnn : 0 < nn) (hnt : 0 < nt) :
    2 * deriv (fun nn ↦ dd / 2 * √(nn / nt)) nn = dd ^ 2 / (4 * nt * (dd / 2 * √(nn / nt))) := by
  have hder : HasDerivAt (fun nn ↦ dd / 2 * √(nn / nt)) _ nn :=
    (((hasDerivAt_id' _).div_const nt).sqrt (by positivity)).const_mul (dd / 2)
  rw [hder.deriv]
  field_simp
  ring

end OutermostZoneAndLocalPeriodOf
